import Mathlib

/-!
# Algebraic and calculus steps for a damped Newton iteration of the Poisson–Boltzmann equation

A slab of constant permittivity ε holds a fixed charge density rf and mobile charges obeying Boltzmann statistics. The potential φ, prescribed on both faces, minimises F = ∫(εφ′²/2 − rf·φ + cc·exp(−B·q·φ)/B) dx, written here for one mobile species, with φ′ = dφ/dx. The symbol y is the local value of φ, q the species' charge, cc its number density at zero potential, and B = 1/(k_BT).

The symbol d is the largest modulus of a Newton correction to φ, in thermal voltages k_BT/|q| (for several species, using the largest |q|). Damping the correction by ln(1+d)/d lowers F by at least Λ·((1+d)·ln(1+d) − d)/d², where Λ is the correction's squared norm in the second variation of F. The inequality ln(1+d) ≥ 2d/(2+d) simplifies this bound. The theorems take all their variables positive.
-/

open Real

namespace AlgebraicAndCalculusStepsForA

/-- For one mobile species and positive y, q, cc, B and rf, minus the derivative of the non-gradient part of the integrand of F with respect to the potential y equals the fixed plus mobile charge density, rf + q·cc·exp(−B·q·y). -/
theorem neg_deriv_local_energy_density_eq_charge_density (y q cc B rf : ℝ) (hy : 0 < y) (hq : 0 < q) (hcc : 0 < cc) (hB : 0 < B) (hrf : 0 < rf) :
    -deriv (fun y ↦ (-rf) * y + cc * exp ((-B) * q * y) / B) y = rf + q * cc * exp ((-B) * q * y) := by
  have hder : HasDerivAt (fun y ↦ (-rf) * y + cc * exp ((-B) * q * y) / B) _ y :=
    ((hasDerivAt_id' _).const_mul (-rf)).fun_add ((((hasDerivAt_id' _).const_mul ((-B) * q)).exp.const_mul cc).div_const B)
  rw [hder.deriv]
  field_simp
  ring

/-- For d > 0, the derivative of ln(1+d) − 2d/(2+d) with respect to d equals d²/((1+d)(2+d)²). -/
theorem deriv_log_one_add_sub_rational_bound (d : ℝ) (hd : 0 < d) :
    deriv (fun d ↦ log (1 + d) - 2 * d / (2 + d)) d = d ^ 2 / ((1 + d) * (2 + d) ^ 2) := by
  have hder : HasDerivAt (fun d ↦ log (1 + d) - 2 * d / (2 + d)) _ d :=
    (((hasDerivAt_id' _).const_add 1).log (by positivity)).fun_sub (((hasDerivAt_id' _).const_mul 2).fun_div ((hasDerivAt_id' _).const_add 2) (by positivity))
  rw [hder.deriv]
  field_simp
  ring

/-- For d > 0, replacing ln(1+d) by 2d/(2+d) in the factor ((1+d)·ln(1+d) − d)/d² of the guaranteed decrease of F gives exactly 1/(2+d). -/
theorem decrease_factor_with_log_replaced_eq_inv_two_add (d : ℝ) (hd : 0 < d) :
    ((1 + d) * 2 * d / (2 + d) - d) / d ^ 2 = 1 / (2 + d) := by
  field_simp
  ring

end AlgebraicAndCalculusStepsForA
